import Mathlib

/-!
# Resonance peak and half-maximum points of a cantilever in a fluid

A slender elastic cantilever vibrates in a viscous fluid, driven by a force distributed like one of its vacuum modes. At the angular frequency ω_f its deflection lags the drive by a quarter period. The fluid's hydrodynamic function, which gives the added mass and the damping, is held at its value at ω_f. With u = ω²/ω_f², where ω is the drive's angular frequency, the squared deflection amplitude is then inversely proportional to G(u) = (1 − u)² + u²/q2².

The symbol q2 is the quality factor itself, not its square: 2π times the elastic energy at maximum deflection, divided by the energy lost per cycle, both at ω_f. It is assumed positive. The theorems evaluate G at three given values of u.
-/

open Real

namespace ResonancePeakAndHalfMaximumPoints

/-- At u = q2²/(q2² + 1), the function G has the value 1/(q2² + 1). -/
theorem inverse_response_at_peak (q2 : ℝ) (hq2 : 0 < q2) :
    (1 - q2 ^ 2 / (q2 ^ 2 + 1)) ^ 2 + (q2 ^ 2 / (q2 ^ 2 + 1)) ^ 2 / q2 ^ 2 = 1 / (q2 ^ 2 + 1) := by
  field_simp
  ring

/-- At u = q2(q2 + 1)/(q2² + 1), the function G has the value 2/(q2² + 1). -/
theorem inverse_response_at_upper_half_maximum (q2 : ℝ) (hq2 : 0 < q2) :
    (1 - q2 * (q2 + 1) / (q2 ^ 2 + 1)) ^ 2 + (q2 * (q2 + 1) / (q2 ^ 2 + 1)) ^ 2 / q2 ^ 2 = 2 / (q2 ^ 2 + 1) := by
  field_simp
  ring

/-- At u = q2(q2 − 1)/(q2² + 1), the function G has the value 2/(q2² + 1). -/
theorem inverse_response_at_lower_half_maximum (q2 : ℝ) (hq2 : 0 < q2) :
    (1 - q2 * (q2 - 1) / (q2 ^ 2 + 1)) ^ 2 + (q2 * (q2 - 1) / (q2 ^ 2 + 1)) ^ 2 / q2 ^ 2 = 2 / (q2 ^ 2 + 1) := by
  field_simp
  ring

end ResonancePeakAndHalfMaximumPoints
